import Mathlib

/-!
# Gain, skewness and readout noise of an electron-only avalanche

In a photodiode's multiplication layer, electrons ionise independently, each ionisation adds one electron, holes do not ionise, and no electron is lost. The gain is g = e^S, where S is the ionisation coefficient integrated across the layer; g2 is a second layer's gain. The following expressions from this model are taken as given.

For one injected electron, the output count has the generating function G(z) = z/(g − (g − 1)z), with variable z. For exactly n injected electrons and g > 1, the output's skewness γ obeys nγ² = (2g − 1)²/(g(g − 1)).

For Poisson injection with mean n̄ and independent readout noise of standard deviation σ electrons at the output, independent of gain, the input-referred variance in units of n̄ is R(g) = 2 − 1/g + x/g². Here x = σ²/n̄ is the readout variance per mean injected electron.
-/

open Real

namespace GainSkewnessAndReadoutNoiseOf

/-- The derivative of the generating function G with respect to z at z = 1, which is the mean output count for one injected electron, equals the gain g. -/
theorem generating_function_deriv_at_one_eq_gain (g : ℝ) (hg : 0 < g) (hne : g - (g - 1) * 1 ≠ 0) :
    deriv (fun z ↦ z / (g - (g - 1) * z)) 1 = g := by
  have hder : HasDerivAt (fun z ↦ z / (g - (g - 1) * z)) _ 1 :=
    (hasDerivAt_id' _).fun_div (((hasDerivAt_id' _).const_mul (g - 1)).const_sub g) (by positivity)
  rw [hder.deriv]
  ring

/-- For positive z and nonzero denominators, the generating function of gain g, evaluated at that of gain g2, equals the generating function of gain g·g2. -/
theorem generating_functions_compose_with_product_gain (g g2 z : ℝ) (hg : 0 < g) (hg2 : 0 < g2) (hz : 0 < z)
    (hne : g - (g - 1) * (z / (g2 - (g2 - 1) * z)) ≠ 0) (hne1 : g2 - (g2 - 1) * z ≠ 0)
    (hne2 : g * g2 - (g * g2 - 1) * z ≠ 0) :
    z / (g2 - (g2 - 1) * z) / (g - (g - 1) * (z / (g2 - (g2 - 1) * z))) = z / (g * g2 - (g * g2 - 1) * z) := by
  grind

/-- For positive gain g ≠ 1, the expression (2g − 1)²/(g(g − 1)) for nγ² equals 4 + 1/(g(g − 1)). -/
theorem scaled_squared_skewness_eq_four_add_correction (g : ℝ) (hg : 0 < g) (hne : g * (g - 1) ≠ 0) :
    (2 * g - 1) ^ 2 / (g * (g - 1)) = 4 + 1 / (g * (g - 1)) := by
  grind

/-- The input-referred variance at unit gain, R(1) = 1 + x, minus its value R(g) at gain g equals (1 − 1/g)(x(1 + 1/g) − 1). -/
theorem input_referred_variance_difference_from_unit_gain (g x : ℝ) (hg : 0 < g) (hx : 0 < x) :
    1 + x - (2 - 1 / g + x / g ^ 2) = (1 - 1 / g) * (x * (1 + 1 / g) - 1) := by
  ring

end GainSkewnessAndReadoutNoiseOf
